import Mathlib

/-!
# Sidewall scattering in a channel with a hexagonal Fermi cylinder

A conducting channel has sidewalls at y = 0 and y = W. Its Fermi surface is a hexagonal cylinder with six equal facets, its axis normal to sheets of spacing D. Electrons have bulk mean free path l, and s is the magnitude of the sine of the angle between their velocity and the channel axis. The walls reflect a fraction q specularly and the rest diffusely. For electrons moving towards larger and smaller y, up and down are the deviations from equilibrium divided by their bulk value, and amp is the amplitude of the wall correction. The distance from the cylinder axis to a facet in k-space is k. In a wide channel, with u = (1 − q)l/W, the conductivity relative to bulk is 1 − √3u/6 along a facet normal and 1 − u/2 at π/6 from it.
-/

open Real

namespace SidewallScatteringInAChannelWith

/-- The profile up of the electrons moving towards larger y satisfies the stationary transport equation l·s·d(up)/dy + up = 1. -/
theorem upward_profile_satisfies_transport_equation (y W l s q amp up : ℝ) (hy : 0 < y) (hW : 0 < W) (hl : 0 < l) (hs : 0 < s) (hq : 0 < q)
    (hne : 1 - q * exp ((-W) / (l * s)) ≠ 0)
    (eamp : amp = (1 - q) / (1 - q * exp ((-W) / (l * s))))
    (eup : up = 1 - amp * exp ((-y) / (l * s))) :
    l * s * deriv (fun y ↦ 1 - (1 - q) / (1 - q * exp ((-W) / (l * s))) * exp ((-y) / (l * s))) y + up = 1 := by
  subst eup eamp
  have hder : HasDerivAt (fun y ↦ 1 - (1 - q) / (1 - q * exp ((-W) / (l * s))) * exp ((-y) / (l * s))) _ y :=
    (((hasDerivAt_id' _).fun_neg.div_const (l * s)).exp.const_mul ((1 - q) / (1 - q * exp ((-W) / (l * s))))).const_sub 1
  rw [hder.deriv]
  field_simp
  ring

/-- The profile down of the electrons moving towards smaller y satisfies the stationary transport equation −l·s·d(down)/dy + down = 1. -/
theorem downward_profile_satisfies_transport_equation (y W l s q amp down : ℝ) (hy : 0 < y) (hW : 0 < W) (hl : 0 < l) (hs : 0 < s) (hq : 0 < q)
    (hne : 1 - q * exp ((-W) / (l * s)) ≠ 0)
    (eamp : amp = (1 - q) / (1 - q * exp ((-W) / (l * s))))
    (edown : down = 1 - amp * exp ((-(W - y)) / (l * s))) :
    (-l) * s * deriv (fun y ↦ 1 - (1 - q) / (1 - q * exp ((-W) / (l * s))) * exp ((-(W - y)) / (l * s))) y + down = 1 := by
  subst edown eamp
  have hder : HasDerivAt (fun y ↦ 1 - (1 - q) / (1 - q * exp ((-W) / (l * s))) * exp ((-(W - y)) / (l * s))) _ y :=
    ((((hasDerivAt_id' _).const_sub W).fun_neg.div_const (l * s)).exp.const_mul ((1 - q) / (1 - q * exp ((-W) / (l * s))))).const_sub 1
  rw [hder.deriv]
  field_simp
  ring

/-- The derivative with respect to k of the electron density in the filled hexagonal cylinder, both spins counted, equals six times the facet length 2k/√3 divided by 2π²D. -/
theorem deriv_electron_density_eq_sum_over_facets (k D : ℝ) (hk : 0 < k) (hD : 0 < D) :
    deriv (fun k ↦ 2 * (2 * √3 * k ^ 2) / ((2 * π) ^ 2 * D)) k = 6 * (2 * k / √3) / (2 * π ^ 2 * D) := by
  have hder : HasDerivAt (fun k ↦ 2 * (2 * √3 * k ^ 2) / ((2 * π) ^ 2 * D)) _ k :=
    ((((hasDerivAt_id' _).fun_pow 2).const_mul (2 * √3)).const_mul 2).div_const ((2 * π) ^ 2 * D)
  rw [hder.deriv]
  field_simp
  rw [Real.sq_sqrt (by positivity)]
  ring

/-- √3 times the relative conductivity along a facet normal, minus the relative conductivity at π/6 from it, divided by √3 − 1, equals 1 for every positive u. -/
theorem wall_loss_cancels_between_orientations (u : ℝ) (hu : 0 < u) (hne : √3 - 1 ≠ 0) :
    (√3 * (1 - √3 * u / 6) - (1 - u / 2)) / (√3 - 1) = 1 := by
  grind

end SidewallScatteringInAChannelWith
